import Mathlib

/-!
# Energy spread of an electron beam from the relaxation of random positions

Np classical, nonrelativistic electrons start at rest relative to a rigid, uniform neutralizing background moving with the beam, at independent, uniformly random positions. They equilibrate to an isotropic Maxwell distribution at temperature T.

To bound the Coulomb energy, each electron is smeared into a uniformly charged ball of radius a. At distance r ≤ a from its centre, the point potential's factor 1/r becomes (3a² − r²)/(2a³).

Write κ = e²/(4πε₀), and w for the mean inverse distance between two random points of the background. En is the beam's kinetic energy per electron, and ec = κ/s, where s is the radius of a sphere containing one electron on average. The temperature bound k_BT ≤ 3·ec/5 and the laboratory kinetic-energy variance 2·En·k_BT + (3/2)(k_BT)² are taken as given; the theorems prove algebraic steps only.
-/

open Real

namespace EnergySpreadOfAnElectronBeam

/-- For positive r and a, the point-charge factor 1/r minus the expression (3a² − r²)/(2a³) for the interior of a uniformly charged ball equals (a − r)²(2a + r)/(2a³r). -/
theorem point_minus_ball_potential_factorization (r a : ℝ) (hr : 0 < r) (ha : 0 < a) :
    1 / r - (3 * a ^ 2 - r ^ 2) / (2 * a ^ 3) = (a - r) ^ 2 * (2 * a + r) / (2 * a ^ 3 * r) := by
  field_simp
  ring

/-- In units of κw, the electron–electron, electron–background and background–background contributions to the mean initial Coulomb energy, Np(Np − 1)/2, −Np² and Np²/2, add up to −Np/2. -/
theorem initial_coulomb_energy_coefficients_sum (Np : ℝ) (hNp : 0 < Np) :
    Np * (Np - 1) / 2 - Np ^ 2 + Np ^ 2 / 2 = (-Np) / 2 := by
  ring

/-- For positive En and ec, the laboratory energy variance 2·En·k_BT + (3/2)(k_BT)², evaluated at k_BT = 3·ec/5, equals (6/5)·En·ec·(1 + 9·ec/(20·En)). -/
theorem energy_variance_at_temperature_bound (En ec : ℝ) (hEn : 0 < En) (hec : 0 < ec) :
    2 * En * (3 * ec / 5) + 3 * (3 * ec / 5) ^ 2 / 2 = 6 * En * ec / 5 * (1 + 9 * ec / (20 * En)) := by
  field_simp
  ring

end EnergySpreadOfAnElectronBeam
